import Mathlib

/-!
# Electron hopping between two equivalent oxide sites: mode coordinates, tunnelling exponent and activation energy

An electron hops between two equivalent metal sites of a model oxide. Each site carries one harmonic mode of angular frequency ω, and occupation by the electron shifts the minimum of that mode without changing ω. The electronic coupling is weak and independent of the nuclear coordinates, and the modes are in thermal equilibrium before each hop.

q1 and q2 are the local mode coordinates and s is the shift caused by occupation, all in units of √(ħ/Mω) with M the mode mass. h1 is the mode energy ħω, b1 is 1/(k_B T), and L1 is the reorganisation energy: the energy on the acceptor surface at the donor minimum, measured from the acceptor minimum. The classical rate is taken at zero electronic offset between the sites.
-/

open Real

namespace ElectronHoppingBetweenTwoEquivalentOxide

/-- With the electron on site 1, the sum of squared displacements of the two local modes equals the sum of squares of a shifted symmetric coordinate and a shifted antisymmetric coordinate. -/
theorem donor_potential_in_rotated_coordinates (s q1 q2 : ℝ) (hs : 0 < s) :
    (q1 - s) ^ 2 + q2 ^ 2 = ((q1 + q2) / √2 - s / √2) ^ 2 + ((q2 - q1) / √2 + s / √2) ^ 2 := by
  field_simp
  rw [Real.sq_sqrt (by positivity)]
  ring

/-- With the electron on site 2, the sum of squared displacements has the same symmetric part as with the electron on site 1, while the minimum along the shifted antisymmetric coordinate lies at √2 s instead of zero. -/
theorem acceptor_potential_in_rotated_coordinates (s q1 q2 : ℝ) (hs : 0 < s) :
    q1 ^ 2 + (q2 - s) ^ 2 = ((q1 + q2) / √2 - s / √2) ^ 2 + ((q2 - q1) / √2 + s / √2 - √2 * s) ^ 2 := by
  field_simp
  rw [Real.sq_sqrt (by positivity)]
  ring

/-- The cubic term S y³/3 of the tunnelling exponent, with S = λ/ħω and y = ħω/(4k_B T), equals λ(ħω)²/(192(k_B T)³), where λ is the reorganisation energy. -/
theorem cubic_tunnelling_exponent_eq (h1 b1 L1 : ℝ) (hh1 : 0 < h1) (hb1 : 0 < b1) (hL1 : 0 < L1) :
    L1 / h1 * (b1 * h1 / 4) ^ 3 / 3 = L1 * b1 ^ 3 * h1 ^ 2 / 192 := by
  field_simp
  ring

/-- For a classical hopping rate proportional to √β exp(−βλ/4), with β = 1/(k_B T) and λ the reorganisation energy, the negative derivative of the logarithm of the rate with respect to β is λ/4 − k_B T/2. -/
theorem classical_apparent_activation_energy (b1 L1 : ℝ) (hb1 : 0 < b1) (hL1 : 0 < L1) :
    -deriv (fun b1 ↦ log b1 / 2 - b1 * L1 / 4) b1 = L1 / 4 - 1 / (2 * b1) := by
  have hder : HasDerivAt (fun b1 ↦ log b1 / 2 - b1 * L1 / 4) _ b1 :=
    (((hasDerivAt_id' _).log (by positivity)).div_const 2).fun_sub (((hasDerivAt_id' _).mul_const L1).div_const 4)
  rw [hder.deriv]
  ring

end ElectronHoppingBetweenTwoEquivalentOxide
